import Mathlib

/-!
# Spacer width on a tapered mandrel

A conformal film of thickness tt, measured along the surface normal, covers a mandrel that is wider at its base. Its walls lean by the angle al (radians) from the vertical. An etch with overetch fraction ff lowers the film surface vertically by tt·(1 + ff) and removes neither mandrel nor substrate. On the straight flank, the remaining spacer has horizontal width

w = tt·(1 − (1 + ff)·sin al) / cos al.

Misreading al as the angle from the substrate gives instead

w_wrong = tt·(1 − (1 + ff)·cos al) / sin al.

Both expressions follow from the geometry and are taken as given. The theorems concern the slope of w with respect to al at a vertical wall, and the error w_wrong − w in units of tt.
-/

open Real

namespace SpacerWidthOnATaperedMandrel

/-- For positive film thickness and overetch fraction, the derivative of the spacer width w with respect to the lean angle al, at the vertical wall al = 0, is −tt·(1 + ff). -/
theorem spacer_width_slope_at_vertical_wall (tt ff : ℝ) (htt : 0 < tt) (hff : 0 < ff) (hne : cos 0 ≠ 0) :
    deriv (fun al ↦ tt * (1 - (1 + ff) * sin al) / cos al) 0 = (-tt) * (1 + ff) := by
  have hder : HasDerivAt (fun al ↦ tt * (1 - (1 + ff) * sin al) / cos al) _ 0 :=
    ((((hasDerivAt_id' _).sin.const_mul (1 + ff)).const_sub 1).const_mul tt).fun_div (hasDerivAt_id' _).cos (by positivity)
  rw [hder.deriv]
  simp
  ring

/-- For positive overetch fraction and a positive lean angle with nonzero sine and cosine, the error from misreading the angle, w_wrong/tt − w/tt, equals (cos al − sin al)·(1 − (1 + ff)·(cos al + sin al)) / (sin al·cos al). -/
theorem misread_angle_width_error_closed_form (al ff : ℝ) (hal : 0 < al) (hff : 0 < ff) (hne : sin al ≠ 0) (hne1 : cos al ≠ 0)
    (hne2 : sin al * cos al ≠ 0) :
    (1 - (1 + ff) * cos al) / sin al - (1 - (1 + ff) * sin al) / cos al = (cos al - sin al) * (1 - (1 + ff) * (cos al + sin al)) / (sin al * cos al) := by
  field_simp
  ring

end SpacerWidthOnATaperedMandrel
